import Mathlib

/-!
# Dopant sum rule for an oxidised silicon wafer

A planar, semi-infinite silicon wafer with uniform dopant concentration C_b grows an oxide of thickness x_ox (x_ox² ∝ time), consuming silicon of thickness a·x_ox and the dose Q_c = a·x_ox·C_b. Dopant escapes through the oxide, whose outer surface is held at zero concentration. Diffusivities and the segregation coefficient are constant. C_i is the concentration on the silicon side of the interface.

The diffusion profiles give two positive dimensionless factors, rr and ss. The dose missing from the remaining silicon is M = ss·a·x_ox·(C_b − C_i). The dose held in the oxide plus that lost to the gas is Q_ox + Q_evap = rr·a·x_ox·C_i. Dopant conservation, M = Q_ox + Q_evap − Q_c, then gives the sum rule ss·(1 − C_i/C_b) = rr·C_i/C_b − 1, each side being M/Q_c. These relations are the premises. Logarithmic sensitivity to a factor u means (u/M)·∂M/∂u at fixed Q_c.
-/

open Real

namespace DopantSumRuleForAnOxidised

/-- For positive rr and ss, the interface concentration ratio C_i/C_b = (1 + ss)/(rr + ss) satisfies the dopant sum rule. -/
theorem interface_concentration_satisfies_sum_rule (rr ss : ℝ) (hrr : 0 < rr) (hss : 0 < ss) :
    ss * (1 - (1 + ss) / (rr + ss)) = rr * (1 + ss) / (rr + ss) - 1 := by
  field_simp
  ring

/-- With C_i/C_b = (1 + ss)/(rr + ss), the relative missing dose M/Q_c = ss·(1 − C_i/C_b) equals ss·(rr − 1)/(rr + ss). -/
theorem missing_dose_closed_form (rr ss : ℝ) (hrr : 0 < rr) (hss : 0 < ss) :
    ss * (1 - (1 + ss) / (rr + ss)) = ss * (rr - 1) / (rr + ss) := by
  field_simp
  ring

/-- Where the relative missing dose M/Q_c = ss·(rr − 1)/(rr + ss) is nonzero, its logarithmic sensitivity to rr at fixed ss is rr·(1 + ss)/((rr − 1)·(rr + ss)). -/
theorem missing_dose_log_sensitivity_to_rr (rr ss : ℝ) (hrr : 0 < rr) (hss : 0 < ss) (hne : ss * (rr - 1) / (rr + ss) ≠ 0)
    (hne1 : (rr - 1) * (rr + ss) ≠ 0) :
    rr * deriv (fun rr ↦ ss * (rr - 1) / (rr + ss)) rr / (ss * (rr - 1) / (rr + ss)) = rr * (1 + ss) / ((rr - 1) * (rr + ss)) := by
  have hder : HasDerivAt (fun rr ↦ ss * (rr - 1) / (rr + ss)) _ rr :=
    (((hasDerivAt_id' _).sub_const 1).const_mul ss).fun_div ((hasDerivAt_id' _).add_const ss) (by positivity)
  rw [hder.deriv]
  field_simp
  ring

/-- Where the relative missing dose M/Q_c = ss·(rr − 1)/(rr + ss) is nonzero, its logarithmic sensitivity to ss at fixed rr is rr/(rr + ss). -/
theorem missing_dose_log_sensitivity_to_ss (rr ss : ℝ) (hrr : 0 < rr) (hss : 0 < ss) (hne : ss * (rr - 1) / (rr + ss) ≠ 0) :
    ss * deriv (fun ss ↦ ss * (rr - 1) / (rr + ss)) ss / (ss * (rr - 1) / (rr + ss)) = rr / (rr + ss) := by
  have hder : HasDerivAt (fun ss ↦ ss * (rr - 1) / (rr + ss)) _ ss :=
    ((hasDerivAt_id' _).mul_const (rr - 1)).fun_div ((hasDerivAt_id' _).const_add rr) (by positivity)
  rw [hder.deriv]
  grind

end DopantSumRuleForAnOxidised
